import Mathlib

/-!
# Particle in a box: uncertainty product, a ladder step and the variance ratio

A hole in a semiconductor layer of thickness L is modelled as a particle in a one-dimensional box: constant effective mass, flat potential, infinite walls, one normalised stationary state. The symbol hb is ħ, and n is the level number, which the theorems allow to be any positive real. The position variance L²(1/12 − 1/(2n²π²)), the momentum spread nπħ/L and the classical position variance L²/12 are taken as given.

In the factorisation method, t is the scaled position θ = πx/L, with x the distance from one wall, and ct is cot θ. The unnormalised eigenfunction of level n is obtained from sinⁿθ by applying the descending operators Aⱼ† = −d/dθ − j·cot θ for j = n−1, …, 1. For n = 3, w2 is the value at t of the function obtained after the first step.
-/

open Real

namespace ParticleInABoxUncertaintyProduct

/-- The position variance L²(1/12 − 1/(2n²π²)) times the square of the momentum spread nπħ/L equals (ħ²/4)(n²π²/3 − 2), which does not contain the thickness L. -/
theorem position_variance_mul_momentum_spread_sq (L hb n : ℝ) (hL : 0 < L) (hhb : 0 < hb) (hn : 0 < n) :
    L ^ 2 * (1 / 12 - 1 / (2 * n ^ 2 * π ^ 2)) * (n * π * hb / L) ^ 2 = hb ^ 2 / 4 * (n ^ 2 * π ^ 2 / 3 - 2) := by
  field_simp
  ring

/-- For θ > 0 with sin θ ≠ 0, applying the descending operator A₂† = −d/dθ − 2 cot θ to sin³θ gives −5 sin²θ cos θ. -/
theorem descending_operator_on_sin_cubed (t ct w2 : ℝ) (ht : 0 < t) (hne : sin t ≠ 0) (ect : ct = cos t / sin t)
    (ew2 : w2 = (-deriv (fun t ↦ (sin t) ^ 3) t) - 2 * ct * (sin t) ^ 3) :
    w2 = (-5) * (sin t) ^ 2 * cos t := by
  subst ew2 ect
  have hder : HasDerivAt (fun t ↦ (sin t) ^ 3) _ t :=
    (hasDerivAt_id' _).sin.fun_pow 3
  rw [hder.deriv]
  field_simp
  ring

/-- The ratio of the quantum position variance to the classical value L²/12, written as 12(1/12 − 1/(2n²π²)), equals 1 − 6/(n²π²). -/
theorem quantum_to_classical_variance_ratio (n : ℝ) (hn : 0 < n) :
    12 * (1 / 12 - 1 / (2 * n ^ 2 * π ^ 2)) = 1 - 6 / (n ^ 2 * π ^ 2) := by
  ring

end ParticleInABoxUncertaintyProduct
